import Mathlib

/-!
# Langmuir uptake of TiCl₄ on titania: sensitivity to the second of two readings

TiCl₄ pulses at one fixed pressure and temperature meet a titania surface whose sites are all empty at the start of each pulse. Adsorption is irreversible, and an impact sticks with a probability proportional to the fraction of empty sites (Langmuir). Each adsorbed molecule leaves one Ti atom. The uptake, in Ti atoms per area, is a after a first pulse and b after a pulse twice as long. The fraction of sites left empty by the first pulse is q, so that b = a(1 + q). From the two readings follow the saturated uptake a²/(2a − b), the rate exponent of the first pulse log(a/(b − a)), which equals −log q, and the predicted uptake b(1 + (b/a − 1)²) after a pulse four times as long as the first. Derivatives are taken with respect to b at fixed a.
-/

open Real

namespace LangmuirUptakeOfTiclOnTitania

/-- The derivative of the saturated uptake a²/(2a − b) with respect to the second reading b, at b = a(1 + q), is 1/(1 − q)². -/
theorem deriv_saturated_uptake_wrt_second_reading (a q : ℝ) (ha : 0 < a) (hq : 0 < q) (hne : 2 * a - a * (1 + q) ≠ 0)
    (hne1 : (1 - q) ^ 2 ≠ 0) :
    deriv (fun b ↦ a ^ 2 / (2 * a - b)) (a * (1 + q)) = 1 / (1 - q) ^ 2 := by
  have hder : HasDerivAt (fun b ↦ a ^ 2 / (2 * a - b)) _ (a * (1 + q)) :=
    (hasDerivAt_const _ (a ^ 2)).fun_div ((hasDerivAt_id' _).const_sub (2 * a)) (by positivity)
  rw [hder.deriv]
  field_simp
  ring

/-- The derivative of the rate exponent log(a/(b − a)) with respect to the second reading b, at b = a(1 + q), is −1/(aq). -/
theorem deriv_rate_exponent_wrt_second_reading (a q : ℝ) (ha : 0 < a) (hq : 0 < q) (hne : a * (1 + q) - a ≠ 0) :
    deriv (fun b ↦ log (a / (b - a))) (a * (1 + q)) = (-1) / (a * q) := by
  have hder : HasDerivAt (fun b ↦ log (a / (b - a))) _ (a * (1 + q)) :=
    ((hasDerivAt_const _ a).fun_div ((hasDerivAt_id' _).sub_const a) (by positivity)).log (by positivity)
  rw [hder.deriv]
  grind

/-- The derivative of the uptake predicted for the fourfold pulse length, b(1 + (b/a − 1)²), with respect to the second reading b, at b = a(1 + q), is 1 + 2q + 3q². -/
theorem deriv_predicted_uptake_wrt_second_reading (a q : ℝ) (ha : 0 < a) (hq : 0 < q) :
    deriv (fun b ↦ b * (1 + (b / a - 1) ^ 2)) (a * (1 + q)) = 1 + 2 * q + 3 * q ^ 2 := by
  have hder : HasDerivAt (fun b ↦ b * (1 + (b / a - 1) ^ 2)) _ (a * (1 + q)) :=
    (hasDerivAt_id' _).fun_mul (((((hasDerivAt_id' _).div_const a).sub_const 1).fun_pow 2).const_add 1)
  rw [hder.deriv]
  field_simp
  ring

end LangmuirUptakeOfTiclOnTitania
